import Mathlib

/-!
# Ion removal of chlorinated GaAs(100) with one and two site yields

Ions remove chlorinated sites from GaAs(100); chlorine leaves no other way, does not migrate and is not resupplied. Ns is the initial number of Cl atoms per area, xs the mean number per site, n = Ns/xs the site density, Fs the ion fluence and Ys the yield (atoms per ion) of the fully chlorinated surface. The reduced fluence is u = Ys·Fs/n, r is the bare-surface yield divided by Ys, and theta is the chlorinated fraction of sites. The number R of atoms removed per area obeys R/n = 1 − theta + r∫₀ᵘ(1 − theta(s))ds.

With a single yield, theta = exp(−u). With equally many Ga and As sites decaying independently with yields Ys(1±d), theta = exp(−u)cosh(d·u), and the two-yield removal formula, taken as given here, is R/n = r·u + ½Σ±[1 − r/(1±d)][1 − exp(−(1±d)u)].
-/

open Real

namespace IonRemovalOfChlorinatedGaasWith

/-- The single-yield chlorinated fraction theta = exp(−xs·Ys·Fs/Ns) satisfies the decay equation: Ns/xs times its derivative with respect to the fluence Fs equals −Ys·theta. -/
theorem single_yield_coverage_solves_decay_equation (Fs Ns xs Ys : ℝ) (hFs : 0 < Fs) (hNs : 0 < Ns) (hxs : 0 < xs) (hYs : 0 < Ys) :
    Ns / xs * deriv (fun Fs ↦ exp ((-xs) * Ys * Fs / Ns)) Fs = (-Ys) * exp ((-xs) * Ys * Fs / Ns) := by
  have hder : HasDerivAt (fun Fs ↦ exp ((-xs) * Ys * Fs / Ns)) _ Fs :=
    (((hasDerivAt_id' _).const_mul ((-xs) * Ys)).div_const Ns).exp
  rw [hder.deriv]
  field_simp

/-- For theta = exp(−u)cosh(d·u) with u and d positive, minus the derivative of theta with respect to u, divided by theta, equals 1 − d·tanh(d·u). This is the mean yield of the surviving chlorinated sites in units of Ys. -/
theorem two_yield_coverage_relative_decay_rate (u d theta : ℝ) (hu : 0 < u) (hd : 0 < d) (etheta : theta = exp (-u) * cosh (d * u)) :
    (-deriv (fun u ↦ exp (-u) * cosh (d * u)) u) / theta = 1 - d * tanh (d * u) := by
  subst etheta
  have hder : HasDerivAt (fun u ↦ exp (-u) * cosh (d * u)) _ u :=
    (hasDerivAt_id' _).fun_neg.exp.fun_mul ((hasDerivAt_id' _).const_mul d).cosh
  rw [hder.deriv]
  simp only [Real.sinh_eq, Real.cosh_eq, Real.tanh_eq_sinh_div_cosh]
  field_simp
  ring

/-- The two-yield removal formula gives R/n = 0 at u = 0. -/
theorem two_yield_removal_vanishes_at_zero_fluence (r d : ℝ) (hr : 0 < r) (hd : 0 < d) (hne : 1 - d ≠ 0) :
    r * 0 + ((1 - r / (1 + d)) * (1 - exp ((-(1 + d)) * 0)) + (1 - r / (1 - d)) * (1 - exp ((-(1 - d)) * 0))) / 2 = 0 := by
  norm_num

/-- For equal yields, d = 0, the two-yield removal formula equals the single-yield removal curve R/n = 1 − exp(−u) + r·[u − (1 − exp(−u))]. -/
theorem two_yield_removal_reduces_to_single_yield (u r : ℝ) (hu : 0 < u) (hr : 0 < r) :
    r * u + ((1 - r / (1 + 0)) * (1 - exp ((-(1 + 0)) * u)) + (1 - r / (1 - 0)) * (1 - exp ((-(1 - 0)) * u))) / 2 = 1 - exp (-u) + r * (u - (1 - exp (-u))) := by
  ring

end IonRemovalOfChlorinatedGaasWith
